import Mathlib

/-!
# Shape instability of a growing circular monolayer island

A circular monolayer island of radius Rs grows from adatoms diffusing quasi-statically on the lower terrace (diffusion coefficient Ds). Js atoms per second enter through a concentric circle of radius Ls. As is the area per atom, Ns the equilibrium adatom density at a straight step, and Cs the capillary length in the linearised Gibbs–Thomson edge density Ns(1 + Cs·curvature).

Define Gs = As·Ds·Ns·Cs, Ks = As·Js/(2π) and the length els = Gs/Ks. Taken as given are the edge speed Vs = Ks/Rs, the adatom density Ns(1 + Cs/Rs) + Js/(2π·Ds)·log(r/Rs) at distance r from the centre, and, for Ls ≫ Rs, the growth rate sigs = (m − 1)(Vs/Rs − Gs·m(m + 1)/Rs³) of the amplitude δ of a small edge distortion δ·cos(mθ). The relative amplitude is δ/Rs. The mode numbers m and k are treated as real.
-/

open Real

namespace ShapeInstabilityOfAGrowingCircular

/-- The three contributions to the growth rate of mode m, namely −Vs/Rs, m·Vs/Rs and the capillary term −m·Gs(m² − 1)/Rs³, add up to the factorised rate sigs. -/
theorem growth_rate_contributions_factorise (Rs Ds As Ns Cs Js m Gs Ks Vs sigs : ℝ) (hRs : 0 < Rs) (hDs : 0 < Ds) (hAs : 0 < As)
    (hNs : 0 < Ns) (hCs : 0 < Cs) (hJs : 0 < Js) (hm : 0 < m) (eGs : Gs = As * Ds * Ns * Cs)
    (eKs : Ks = As * Js / (2 * π)) (eVs : Vs = Ks / Rs)
    (esigs : sigs = (m - 1) * (Vs / Rs - Gs * m * (m + 1) / Rs ^ 3)) :
    (-Vs) / Rs + m * (Vs / Rs - Gs * (m ^ 2 - 1) / Rs ^ 3) = sigs := by
  subst esigs eVs eKs eGs
  ring

/-- The growth rate of mode m divided by the relative growth rate Vs/Rs of the radius equals (m − 1)(1 − m(m + 1)·els/Rs). -/
theorem growth_rate_in_units_of_radial_rate (Rs Ds As Ns Cs Js m Ks Vs Gs els sigs : ℝ) (hRs : 0 < Rs) (hDs : 0 < Ds) (hAs : 0 < As)
    (hNs : 0 < Ns) (hCs : 0 < Cs) (hJs : 0 < Js) (hm : 0 < m) (eKs : Ks = As * Js / (2 * π))
    (eVs : Vs = Ks / Rs) (eGs : Gs = As * Ds * Ns * Cs) (eels : els = Gs / Ks)
    (esigs : sigs = (m - 1) * (Vs / Rs - Gs * m * (m + 1) / Rs ^ 3)) :
    sigs / (Vs / Rs) = (m - 1) * (1 - m * (m + 1) * els / Rs) := by
  subst esigs eels eGs eVs eKs
  field_simp

/-- The growth rate of the relative amplitude, sigs − Vs/Rs, equals (Vs/Rs)(m − 2 − m(m² − 1)·els/Rs). -/
theorem relative_amplitude_growth_rate (Rs Ds As Ns Cs Js m Ks Vs Gs els sigs : ℝ) (hRs : 0 < Rs) (hDs : 0 < Ds) (hAs : 0 < As)
    (hNs : 0 < Ns) (hCs : 0 < Cs) (hJs : 0 < Js) (hm : 0 < m) (eKs : Ks = As * Js / (2 * π))
    (eVs : Vs = Ks / Rs) (eGs : Gs = As * Ds * Ns * Cs) (eels : els = Gs / Ks)
    (esigs : sigs = (m - 1) * (Vs / Rs - Gs * m * (m + 1) / Rs ^ 3)) :
    sigs - Vs / Rs = Vs / Rs * (m - 2 - m * (m ^ 2 - 1) * els / Rs) := by
  subst esigs eels eGs eVs eKs
  field_simp
  ring

/-- For positive k ≠ 2, the expression k(k² − 1)/(k − 2) equals k² + 2k + 3 + 6/(k − 2). For k ≥ 3 this expression is the radius, in units of els, at which the growth rate of the relative amplitude of mode k vanishes. -/
theorem relative_threshold_as_polynomial_plus_fraction (k : ℝ) (hk : 0 < k) (hne : k - 2 ≠ 0) :
    k * (k ^ 2 - 1) / (k - 2) = k ^ 2 + 2 * k + 3 + 6 / (k - 2) := by
  field_simp
  ring

/-- The growth rate of mode m + 1 minus that of mode m equals (Vs/Rs)(1 − 3m(m + 1)·els/Rs). -/
theorem neighbouring_mode_rate_difference (Rs Ds As Ns Cs Js m Ks Vs Gs els sigs : ℝ) (hRs : 0 < Rs) (hDs : 0 < Ds) (hAs : 0 < As)
    (hNs : 0 < Ns) (hCs : 0 < Cs) (hJs : 0 < Js) (hm : 0 < m) (eKs : Ks = As * Js / (2 * π))
    (eVs : Vs = Ks / Rs) (eGs : Gs = As * Ds * Ns * Cs) (eels : els = Gs / Ks)
    (esigs : sigs = (m - 1) * (Vs / Rs - Gs * m * (m + 1) / Rs ^ 3)) :
    (m + 1 - 1) * (As * Js / (2 * π) / Rs / Rs - As * Ds * Ns * Cs * (m + 1) * (m + 1 + 1) / Rs ^ 3) - sigs = Vs / Rs * (1 - 3 * m * (m + 1) * els / Rs) := by
  subst esigs eels eGs eVs eKs
  field_simp
  ring

/-- The time derivative of the adatom density around the circular island at fixed r, written as Vs times the derivative with respect to Rs, equals −Vs·Ks(1 + els/Rs)/(As·Ds·Rs), which does not depend on r. -/
theorem adatom_density_time_derivative (r Rs Ds As Ns Cs Js Ks Vs Gs els : ℝ) (hr : 0 < r) (hRs : 0 < Rs) (hDs : 0 < Ds)
    (hAs : 0 < As) (hNs : 0 < Ns) (hCs : 0 < Cs) (hJs : 0 < Js)
    (eKs : Ks = As * Js / (2 * π)) (eVs : Vs = Ks / Rs) (eGs : Gs = As * Ds * Ns * Cs)
    (eels : els = Gs / Ks) :
    Vs * deriv (fun Rs ↦ Ns * (1 + Cs / Rs) + Js / (2 * π * Ds) * log (r / Rs)) Rs = (-Vs) * Ks / (As * Ds * Rs) * (1 + els / Rs) := by
  subst eels eGs eVs eKs
  have hder : HasDerivAt (fun Rs ↦ Ns * (1 + Cs / Rs) + Js / (2 * π * Ds) * log (r / Rs)) _ Rs :=
    ((((hasDerivAt_const _ Cs).fun_div (hasDerivAt_id' _) (by positivity)).const_add 1).const_mul Ns).fun_add ((((hasDerivAt_const _ r).fun_div (hasDerivAt_id' _) (by positivity)).log (by positivity)).const_mul (Js / (2 * π * Ds)))
  rw [hder.deriv]
  field_simp
  ring

/-- The rate of decrease of the adatom density, multiplied by the terrace area π(Ls² − Rs²) and divided by the supply Js, equals (Ks/(2Ds))(Ls²/Rs² − 1)(1 + els/Rs). -/
theorem terrace_depletion_rate_relative_to_supply (r Rs Ls Ds As Ns Cs Js Ks Vs Gs els : ℝ) (hr : 0 < r) (hRs : 0 < Rs) (hLs : 0 < Ls)
    (hDs : 0 < Ds) (hAs : 0 < As) (hNs : 0 < Ns) (hCs : 0 < Cs) (hJs : 0 < Js)
    (eKs : Ks = As * Js / (2 * π)) (eVs : Vs = Ks / Rs) (eGs : Gs = As * Ds * Ns * Cs)
    (eels : els = Gs / Ks) :
    (-π) * (Ls ^ 2 - Rs ^ 2) * Vs * deriv (fun Rs ↦ Ns * (1 + Cs / Rs) + Js / (2 * π * Ds) * log (r / Rs)) Rs / Js = Ks / (2 * Ds) * (Ls ^ 2 / Rs ^ 2 - 1) * (1 + els / Rs) := by
  subst eels eGs eVs eKs
  have hder : HasDerivAt (fun Rs ↦ Ns * (1 + Cs / Rs) + Js / (2 * π * Ds) * log (r / Rs)) _ Rs :=
    ((((hasDerivAt_const _ Cs).fun_div (hasDerivAt_id' _) (by positivity)).const_add 1).const_mul Ns).fun_add ((((hasDerivAt_const _ r).fun_div (hasDerivAt_id' _) (by positivity)).log (by positivity)).const_mul (Js / (2 * π * Ds)))
  rw [hder.deriv]
  field_simp
  ring

end ShapeInstabilityOfAGrowingCircular
